import Mathlib

/-!
# Phonon drag in p-type diamond bars of different width

In p-type diamond, drifting holes drag acoustic phonons along, which adds to the Seebeck coefficient. The bars have a square cross-section and rough sides. The sides are modelled as an additional phonon momentum loss, with a mean free path of cc times the bar width, where cc is a geometry factor. Hole density and hole scattering are the same in all bars.

x1 and x2 are bar widths. In the first theorem, L is the phonon mean free path without the sides. In the second, L is that mean free path divided by cc, which is the width at which a bar has half of the full drag term. m1 and m2 are the Seebeck coefficients of the bars of widths x1 and x2, y0 is the part due to the holes' own heat, and g0 is the drag term of a very wide bar.
-/

open Real

namespace PhononDragInPTypeDiamond

/-- Adding the reciprocals of the mean free path without the sides, L, and of the side-limited length, cc * x1, gives the reciprocal of the mean free path in the bar. The latter equals L times the factor x1 / (x1 + L / cc). -/
theorem mean_free_path_in_bar_of_finite_width (x1 L cc : ℝ) (hx1 : 0 < x1) (hL : 0 < L) (hcc : 0 < cc) :
    1 / (1 / L + 1 / (cc * x1)) = L * x1 / (x1 + L / cc) := by
  field_simp

/-- If the Seebeck coefficients of two bars of different width follow the model y0 + g0 * x / (x + L), with x the bar width, the slope between them times (x1 + L) * (x2 + L) / L equals the wide-bar drag term g0. -/
theorem wide_bar_drag_term_from_two_seebeck_coefficients (x1 x2 g0 L y0 m1 m2 : ℝ) (hx1 : 0 < x1) (hx2 : 0 < x2) (hg0 : 0 < g0) (hL : 0 < L)
    (hy0 : 0 < y0) (hne : x2 - x1 ≠ 0) (em1 : m1 = y0 + g0 * x1 / (x1 + L))
    (em2 : m2 = y0 + g0 * x2 / (x2 + L)) :
    (m2 - m1) / (x2 - x1) * (x1 + L) * (x2 + L) / L = g0 := by
  subst em2 em1
  field_simp
  ring

end PhononDragInPTypeDiamond
